import Mathlib

/-!
# Mori's continued fraction and spin diffusion in EuO: the second moment and a triangle identity

A normalised correlation function with an even spectrum has frequency moments m2, m4, m6. Its Laplace transform is Mori's continued fraction 1/(z + D₁/(z + D₂/(z + …))), with D₁ = m2, D₂ = m4/m2 − m2 and D₃ = (m6/m2 − (m4/m2)²)/D₂. With y = 1/z², z times the fraction truncated at level 3 is 1/(1 + D₁y/(1 + D₂y/(1 + D₃y))).

Paramagnetic EuO is modelled as a nearest-neighbour Heisenberg magnet on an fcc lattice at infinite temperature, with observable Σ φᵢSᵢᶻ, where φᵢ = cos(q·rᵢ). On a triangle of neighbouring sites i, j, k, put u = φⱼ − φᵢ and v = φₖ − φᵢ. In the observable's second time derivative, which determines D₂, the triangle contributes Sᵢᶻ(Sⱼ·Sₖ) and its two cyclic counterparts with coefficients u + v, v − 2u and u − 2v, in units of the squared exchange frequency.
-/

open Real

namespace MoriSContinuedFractionAndSpin

/-- For positive moments m2, m4, m6 and D₂ ≠ 0, the fraction 1/(1 + D₁y/(1 + D₂y/(1 + D₃y))) has derivative −m2 with respect to y at y = 0. -/
theorem truncated_fraction_slope_eq_neg_second_moment (m2 m4 m6 : ℝ) (hm2 : 0 < m2) (hm4 : 0 < m4) (hm6 : 0 < m6)
    (hne : 1 + m2 * 0 / (1 + (m4 / m2 - m2) * 0 / (1 + (m6 / m2 - (m4 / m2) ^ 2) / (m4 / m2 - m2) * 0)) ≠ 0)
    (hne1 : 1 + (m4 / m2 - m2) * 0 / (1 + (m6 / m2 - (m4 / m2) ^ 2) / (m4 / m2 - m2) * 0) ≠ 0)
    (hne2 : 1 + (m6 / m2 - (m4 / m2) ^ 2) / (m4 / m2 - m2) * 0 ≠ 0) (hne3 : m4 / m2 - m2 ≠ 0) :
    deriv (fun y ↦ 1 / (1 + m2 * y / (1 + (m4 / m2 - m2) * y / (1 + (m6 / m2 - (m4 / m2) ^ 2) / (m4 / m2 - m2) * y)))) 0 = -m2 := by
  have hder : HasDerivAt (fun y ↦ 1 / (1 + m2 * y / (1 + (m4 / m2 - m2) * y / (1 + (m6 / m2 - (m4 / m2) ^ 2) / (m4 / m2 - m2) * y)))) _ 0 :=
    (hasDerivAt_const _ 1).fun_div ((((hasDerivAt_id' _).const_mul m2).fun_div ((((hasDerivAt_id' _).const_mul (m4 / m2 - m2)).fun_div (((hasDerivAt_id' _).const_mul ((m6 / m2 - (m4 / m2) ^ 2) / (m4 / m2 - m2))).const_add 1) (by positivity)).const_add 1) (by positivity)).const_add 1) (by positivity)
  rw [hder.deriv]
  ring

/-- On a triangle of bonds, the squares of the three-site coefficients u + v, v − 2u and u − 2v sum to three times the sum of the squared differences of φ along the sides, u² + v² + (u − v)². -/
theorem triangle_squared_coefficients_eq_three_mul_squared_differences (u v : ℝ) :
    (u + v) ^ 2 + (v - 2 * u) ^ 2 + (u - 2 * v) ^ 2 = 3 * (u ^ 2 + v ^ 2 + (u - v) ^ 2) := by
  ring

end MoriSContinuedFractionAndSpin
